import Mathlib

/-!
# Spin-orbit reduction of the Jahn–Teller energy in a tetrahedral ²T₂ model

The ²T₂ states of SnH₄⁺ or PbH₄⁺ are modelled by an orbital triplet (L = 1) with spin 1/2, coupled linearly to a harmonic e or t₂ vibration. For one mode, Ks is the force constant, Fs the electrostatic coupling, Gs the spin-orbit derivative coupling and x the displacement magnitude. Ds is the splitting Δ between the J = 3/2 quartet and the J = 1/2 doublet at zero distortion. Each theorem takes its variables positive.

The following expressions are premises. Without spin-orbit coupling, the lowest surface along a tetragonal or trigonal axis is Ks·x²/2 − 2·Fs·x/3, with Jahn–Teller depth E₀ = 2·Fs²/(9·Ks). Projected on the quartet, the surfaces are Ks·x²/2 ± (Fs + Gs)·x/3, the lower having depth E∞ = (Fs + Gs)²/(18·Ks). Mixing with the doublet increases this depth, to first order in 1/Ds, by the fraction η = 4·(Fs − Gs/2)²/(9·Ks·Ds).
-/

open Real

namespace SpinOrbitReductionOfTheJahn

/-- Without spin-orbit coupling, the lowest surface at the displacement 2·Fs/(3·Ks) has the energy −2·Fs²/(9·Ks), that is −E₀. -/
theorem jahn_teller_energy_without_spin_orbit (Fs Ks : ℝ) (hFs : 0 < Fs) (hKs : 0 < Ks) :
    Ks * (2 * Fs / (3 * Ks)) ^ 2 / 2 - 2 * Fs * (2 * Fs / (3 * Ks)) / 3 = (-2) * Fs ^ 2 / (9 * Ks) := by
  field_simp
  ring

/-- For positive Gs, the lower quartet-projected surface at the displacement (Fs + Gs)/(3·Ks) has the energy −(E₀/4)·(1 + Gs/Fs)². -/
theorem quartet_projected_jahn_teller_energy (Fs Gs Ks : ℝ) (hFs : 0 < Fs) (hGs : 0 < Gs) (hKs : 0 < Ks) :
    Ks * ((Fs + Gs) / (3 * Ks)) ^ 2 / 2 - (Fs + Gs) * ((Fs + Gs) / (3 * Ks)) / 3 = (-(2 * Fs ^ 2 / (9 * Ks))) * (1 + Gs / Fs) ^ 2 / 4 := by
  field_simp
  ring

/-- In the case Gs = 0, the square of the quartet coupling term Fs·x/3 equals four times the projected depth Fs²/(18·Ks) times the elastic energy Ks·x²/2. -/
theorem squared_quartet_coupling_eq_four_depth_times_elastic_energy (x Fs Ks : ℝ) (hx : 0 < x) (hFs : 0 < Fs) (hKs : 0 < Ks) :
    Fs ^ 2 * x ^ 2 / 9 = 4 * (Fs ^ 2 / (18 * Ks)) * (Ks * x ^ 2 / 2) := by
  field_simp
  ring

/-- In the case Gs = 0, the quartet–doublet mixing parameter η = 4·Fs²/(9·Ks·Ds) equals 2·E₀/Ds. -/
theorem mixing_parameter_eq_twice_depth_over_splitting (Fs Ds Ks : ℝ) (hFs : 0 < Fs) (hDs : 0 < Ds) (hKs : 0 < Ks) :
    4 * Fs ^ 2 / (9 * Ks * Ds) = 2 * (2 * Fs ^ 2 / (9 * Ks)) / Ds := by
  ring

end SpinOrbitReductionOfTheJahn
